import Mathlib

/-!
# Interstitial diffusion of an acceptor and the velocity of its front

An acceptor diffuses from a surface held at constant concentration into a semiconductor that initially contains none. It moves as a neutral interstitial and becomes a substitutional acceptor of concentration Cs. Local equilibrium, a fixed vacancy concentration and a hole concentration equal to Cs are assumed, so that the interstitial concentration is kap · Cs², with kap a constant, and it is taken to be much smaller than Cs. Di is the diffusivity of the interstitials. The effective diffusivity of the acceptor is then the derivative of Di · kap · Cs² with respect to Cs.

The acceptor profile ends at a front, whose depth below the surface is taken as a · √(D · t). Here t is the diffusion time, D is the effective diffusivity at the surface concentration, and a is a dimensionless constant.
-/

open Real

namespace InterstitialDiffusionOfAnAcceptorAnd

/-- The effective diffusivity, as the derivative of Di · kap · Cs² with respect to the acceptor concentration Cs, equals 2 · kap · Di · Cs. -/
theorem effective_diffusivity_linear_in_concentration (Cs kap Di : ℝ) (hCs : 0 < Cs) (hkap : 0 < kap) (hDi : 0 < Di) :
    deriv (fun Cs ↦ Di * kap * Cs ^ 2) Cs = 2 * kap * Di * Cs := by
  have hder : HasDerivAt (fun Cs ↦ Di * kap * Cs ^ 2) _ Cs :=
    ((hasDerivAt_id' _).fun_pow 2).const_mul (Di * kap)
  rw [hder.deriv]
  ring

/-- A front at depth a · √(D · t) has, at time t, a velocity equal to its depth divided by 2 · t. -/
theorem front_velocity_eq_depth_div_two_time (t a D : ℝ) (ht : 0 < t) (ha : 0 < a) (hD : 0 < D) :
    deriv (fun t ↦ a * √(D * t)) t = a * √(D * t) / (2 * t) := by
  have hder : HasDerivAt (fun t ↦ a * √(D * t)) _ t :=
    (((hasDerivAt_id' _).const_mul D).sqrt (by positivity)).const_mul a
  rw [hder.deriv]
  grind

end InterstitialDiffusionOfAnAcceptorAnd
